import Mathlib

/-!
# Thermal feedback and charge storage in the output admittance of a HEMT

A HEMT with one channel temperature is driven by small signals of angular frequency ω at constant gate voltage. Vs and Is are the bias voltage and current of the drain, gs is the output conductance at constant temperature, and hs is the derivative of the drain current with respect to temperature at constant drain voltage. Zs is the thermal impedance (channel temperature amplitude over heating power amplitude), taken as real.

For charge storage, the drain has a lossless, temperature-independent capacitance C, and the thermal impedance is R/(1 + jωτ), with thermal resistance R and time constant τ. Then As = hs·R·(Is + gs·Vs), bs = 1 − hs·R·Vs and ks = C/τ. Ds is the tolerance for the magnitude of the difference between admittance and gs. All named quantities are positive.
-/

open Real

namespace ThermalFeedbackAndChargeStorageIn

/-- For a real thermal impedance and hs·Zs·Vs ≠ 1, the output admittance without charge storage equals the isothermal output conductance plus a thermal term. -/
theorem output_admittance_eq_conductance_add_thermal_term (gs hs Zs Vs Is : ℝ) (hgs : 0 < gs) (hhs : 0 < hs) (hZs : 0 < Zs) (hVs : 0 < Vs)
    (hIs : 0 < Is) (hne : 1 - hs * Zs * Vs ≠ 0) :
    (gs + hs * Zs * Is) / (1 - hs * Zs * Vs) = gs + hs * (Is + gs * Vs) * Zs / (1 - hs * Zs * Vs) := by
  field_simp
  ring

/-- When bs² + ω²τ² has the value As²/Ds², the squared deviation of the admittance with charge storage from gs, minus the squared tolerance, equals the product of ks, ω²τ² and ks − 2·Ds²/As. -/
theorem sq_deviation_sub_sq_tolerance_factorization (As ks bs Ds : ℝ) (hAs : 0 < As) (hks : 0 < ks) (hbs : 0 < bs) (hDs : 0 < Ds) :
    (As ^ 2 + 2 * As * ks * bs ^ 2) / (As ^ 2 / Ds ^ 2) - 2 * As * ks + ks ^ 2 * (As ^ 2 / Ds ^ 2 - bs ^ 2) - Ds ^ 2 = ks * (As ^ 2 / Ds ^ 2 - bs ^ 2) * (ks - 2 * Ds ^ 2 / As) := by
  field_simp
  ring

end ThermalFeedbackAndChargeStorageIn
